import Mathlib

/-!
# Screening parameter and activity coefficient slope in the mean spherical approximation

An electrolyte is modelled as equally many cations and anions: hard spheres of diameter ds, charges ±ze and total number density rr, in a uniform dielectric of permittivity ε. With ll = z²e²/(4πεk_BT), the inverse Debye length is κ = √(4π·ll·rr), the coupling is b = ll/ds, and the packing fraction is et = π·rr·ds³/6. Both x and xr denote κ·ds.

The following relations are taken as given. In the mean spherical approximation (MSA), the screening parameter Gr obeys 2Gr(1+Gr·ds) = κ. Both t and tx denote Gr·ds. With the Coulomb interaction scaled by λ, the screening parameter is y, where λκ² = 4y²(1+y·ds)². The MSA energy route with Carnahan–Starling hard cores gives the slope of the mean activity coefficient γ±:

rr·∂(ln γ±)/∂rr = et(8−2et)/(1−et)⁴ − b·t/[2(1+t)(1+2t)].

The first term is the core term, the second the electrostatic term.
-/

open Real

namespace ScreeningParameterAndActivityCoefficientSlope

/-- The square of κ·ds, with κ² = 4π·ll·rr, equals 24 times the packing fraction π·rr·ds³/6 times the coupling ll/ds. -/
theorem kappa_d_sq_eq_24_mul_packing_mul_coupling (ds ll rr : ℝ) (hds : 0 < ds) (hll : 0 < ll) (hrr : 0 < rr) :
    4 * π * ll * rr * ds ^ 2 = 24 * (π * rr * ds ^ 3 / 6) * (ll / ds) := by
  field_simp
  ring

/-- For x = κ·ds > 0, the value tx = (√(1 + 2x) − 1)/2 satisfies the MSA condition 2tx(1 + tx) = x. -/
theorem reduced_screening_root_solves_msa_condition (x tx : ℝ) (hx : 0 < x) (etx : tx = (√(1 + 2 * x) - 1) / 2) :
    2 * tx * (1 + tx) = x := by
  subst etx
  grind

/-- For positive y and ds, the logarithm of 4y²(1 + y·ds)², the expression for λκ², has derivative 2(1 + 2y·ds)/[y(1 + y·ds)] with respect to the screening parameter y. -/
theorem log_deriv_of_scaled_kappa_sq_wrt_screening (y ds : ℝ) (hy : 0 < y) (hds : 0 < ds) :
    deriv (fun y ↦ log (4 * y ^ 2 * (1 + y * ds) ^ 2)) y = 2 * (1 + 2 * y * ds) / (y * (1 + y * ds)) := by
  have hder : HasDerivAt (fun y ↦ log (4 * y ^ 2 * (1 + y * ds) ^ 2)) _ y :=
    ((((hasDerivAt_id' _).fun_pow 2).const_mul 4).fun_mul ((((hasDerivAt_id' _).mul_const ds).const_add 1).fun_pow 2)).log (by positivity)
  rw [hder.deriv]
  field_simp
  ring

/-- At fixed ll and ds, the reduced screening parameter t = Gr·ds = (√(1 + 2κ·ds) − 1)/2, which depends on the density through κ, satisfies rr·∂t/∂rr = t(1 + t)/[2(1 + 2t)]. -/
theorem density_derivative_of_reduced_screening (ds ll rr xr Gr : ℝ) (hds : 0 < ds) (hll : 0 < ll) (hrr : 0 < rr)
    (hne : 2 * (1 + 2 * Gr * ds) ≠ 0) (exr : xr = √(4 * π * ll * rr) * ds)
    (eGr : Gr = (√(1 + 2 * xr) - 1) / (2 * ds)) :
    rr * deriv (fun rr ↦ (√(1 + 2 * (√(4 * π * ll * rr) * ds)) - 1) / (2 * ds) * ds) rr = Gr * ds * (1 + Gr * ds) / (2 * (1 + 2 * Gr * ds)) := by
  subst eGr exr
  have hder : HasDerivAt (fun rr ↦ (√(1 + 2 * (√(4 * π * ll * rr) * ds)) - 1) / (2 * ds) * ds) _ rr :=
    (((((((((hasDerivAt_id' _).const_mul (4 * π * ll)).sqrt (by positivity)).mul_const ds).const_mul 2).const_add 1).sqrt (by positivity)).sub_const 1).div_const (2 * ds)).mul_const ds
  rw [hder.deriv]
  grind

/-- For t > 0, the factor t/[(1 + t)(1 + 2t)] in the electrostatic term of the slope of ln γ± equals 1/(3 + 2t + 1/t). -/
theorem electrostatic_slope_factor_reciprocal_form (t : ℝ) (ht : 0 < t) :
    t / ((1 + t) * (1 + 2 * t)) = 1 / (3 + 2 * t + 1 / t) := by
  field_simp
  ring

/-- For a positive packing fraction et ≠ 1, the factor (8 − 2et)/(1 − et)⁴ in the core term of the slope of ln γ± equals 6/(1 − et)⁴ + 2/(1 − et)³. -/
theorem core_slope_factor_partial_fractions (et : ℝ) (het : 0 < et) (hne : (1 - et) ^ 4 ≠ 0) (hne1 : (1 - et) ^ 3 ≠ 0) :
    (8 - 2 * et) / (1 - et) ^ 4 = 6 / (1 - et) ^ 4 + 2 / (1 - et) ^ 3 := by
  field_simp
  ring

end ScreeningParameterAndActivityCoefficientSlope
